import Mathlib

/-!
# Two-step planar oxidation of silicon: step order and added oxide

A flat silicon surface carries a uniform oxide and is oxidized in two steps, 1 and 2, each under constant conditions. The oxidant flux is stationary, diffusion through the oxide follows Fick's law with constant diffusivity, and the reaction at the silicon is of first order. In step j the oxide thickness X then grows at the rate dX/dt = Bj/(2X + Aj), with positive constants A1, B1 for step 1 and A2, B2 for step 2. The durations of the steps are t1 and t2. The initial thickness x is the one before both steps when their order is compared, and the one at the start of step 2 when that step is considered alone. P2 is the thickness at the end of step 2 when it starts at x.
-/

open Real

namespace TwoStepPlanarOxidationOfSilicon

/-- The leading short-step term of the final thickness with step 1 first minus that with step 2 first, 2·t1·t2·B1·B2·(A2 − A1)/((2x + A1)²(2x + A2)²), equals (A2 − A1)·ε1·ε2/8. Here εj = 4·Bj·tj/(2x + Aj)² is the scaled duration of step j. -/
theorem step_order_leading_term_in_scaled_durations (x A1 A2 B1 B2 t1 t2 : ℝ) (hx : 0 < x) (hA1 : 0 < A1) (hA2 : 0 < A2) (hB1 : 0 < B1)
    (hB2 : 0 < B2) (ht1 : 0 < t1) (ht2 : 0 < t2) :
    2 * t1 * t2 * B1 * B2 * (A2 - A1) / ((2 * x + A1) ^ 2 * (2 * x + A2) ^ 2) = (A2 - A1) * (4 * B1 * t1 / (2 * x + A1) ^ 2) * (4 * B2 * t2 / (2 * x + A2) ^ 2) / 8 := by
  field_simp
  ring

/-- The derivative of the oxide thickness added by step 2 with respect to the initial thickness x, at fixed duration t2, is −2(P2 − x)/(2·P2 + A2). -/
theorem deriv_added_oxide_wrt_initial_thickness (x A2 B2 t2 P2 : ℝ) (hx : 0 < x) (hA2 : 0 < A2) (hB2 : 0 < B2) (ht2 : 0 < t2)
    (hne : 2 * P2 + A2 ≠ 0) (eP2 : P2 = (-A2) / 2 + √((x + A2 / 2) ^ 2 + B2 * t2)) :
    deriv (fun x ↦ (-A2) / 2 + √((x + A2 / 2) ^ 2 + B2 * t2) - x) x = (-2) * (P2 - x) / (2 * P2 + A2) := by
  subst eP2
  have hder : HasDerivAt (fun x ↦ (-A2) / 2 + √((x + A2 / 2) ^ 2 + B2 * t2) - x) _ x :=
    ((((((hasDerivAt_id' _).add_const (A2 / 2)).fun_pow 2).add_const (B2 * t2)).sqrt (by positivity)).const_add ((-A2) / 2)).fun_sub (hasDerivAt_id' _)
  rw [hder.deriv]
  field_simp
  ring

end TwoStepPlanarOxidationOfSilicon
